import Mathlib

/-!
# Shortest breakdown paths in a two-layer barrier with open and periodic edges

An insulating barrier consists of two layers, each a square array of L × L cells, where L is the number of cells along an edge. A shortest path has one cell in each layer, and the step between the layers changes each of the two lateral coordinates by −1, 0 or +1. With open boundaries there are no cells beyond the edges; with periodic boundaries opposite edges are joined. The path counts are premises: (3L − 2)² for open boundaries (L ≥ 2) and 9L² for periodic ones (L ≥ 3). Accordingly, (6L − 2)² is the count for an open array of 2L × 2L cells per layer.
-/

open Real

namespace ShortestBreakdownPathsInATwo

/-- The periodic barrier has 12L − 4 more shortest paths than the open barrier with the same L. -/
theorem periodic_minus_open_path_count (L : ℝ) (hL : 0 < L) :
    9 * L ^ 2 - (3 * L - 2) ^ 2 = 12 * L - 4 := by
  ring

/-- The fraction of the periodic path count that is missing with open boundaries is 4/(3L) − 4/(9L²). -/
theorem open_boundary_missing_path_fraction (L : ℝ) (hL : 0 < L) :
    1 - (3 * L - 2) ^ 2 / (9 * L ^ 2) = 4 / (3 * L) - 4 / (9 * L ^ 2) := by
  field_simp
  ring

/-- One open device with 2L × 2L cells per layer has 12(2L − 1) more shortest paths than four separate open devices with L × L cells per layer have together. -/
theorem large_open_device_minus_four_small_path_count (L : ℝ) (hL : 0 < L) :
    (6 * L - 2) ^ 2 - 4 * (3 * L - 2) ^ 2 = 12 * (2 * L - 1) := by
  ring

end ShortestBreakdownPathsInATwo
